import Mathlib

/-!
# Magnetic dipole line strength between neighbouring levels of an LS term

An LS term has spin Sp = S, orbital angular momentum Lo = L and levels of total angular momentum Jt = J (units of ħ), here taken as positive reals. The magnetic moment is −μ_B(L + 2S). The line strength X_J is the squared reduced matrix element of L + 2S between levels J and J−1. Summing squared spin matrix elements over the term gives the sum rule X_J + X_{J+1} + (g_J − 1)²J(J+1)(2J+1) = (2J+1)S(S+1), with Landé factor gf = g_J. The theorems check the algebra behind the closed form for X_J,

Xf = f(J) = (p² − J²)(J² − d²)/(4J), where p = L+S+1 and d = L−S.

Further, ll = L(L+1), sg = S(S+1), xx = J(J+1) and ss = s = S+L+J. Racah's formula gives X_J through a 6j symbol whose square has the numerator (s+1)(s−2L)(s−2S)(s−2J+1).
-/

open Real

namespace MagneticDipoleLineStrengthBetweenNeighbouring

/-- The closed form f of the line strength satisfies the spin sum rule: with the Landé factor g_J, f(J) + f(J+1) + (g_J − 1)²J(J+1)(2J+1) = (2J+1)S(S+1). -/
theorem closed_form_satisfies_spin_sum_rule (Sp Lo Jt Xf gf sg : ℝ) (hSp : 0 < Sp) (hLo : 0 < Lo) (hJt : 0 < Jt)
    (eXf : Xf = ((Sp + Lo + 1) ^ 2 - Jt ^ 2) * (Jt ^ 2 - (Lo - Sp) ^ 2) / (4 * Jt))
    (egf : gf = 1 + (Jt * (Jt + 1) + Sp * (Sp + 1) - Lo * (Lo + 1)) / (2 * Jt * (Jt + 1)))
    (esg : sg = Sp * (Sp + 1)) :
    Xf + ((Sp + Lo + 1) ^ 2 - (Jt + 1) ^ 2) * ((Jt + 1) ^ 2 - (Lo - Sp) ^ 2) / (4 * (Jt + 1)) + (gf - 1) ^ 2 * Jt * (Jt + 1) * (2 * Jt + 1) = (2 * Jt + 1) * sg := by
  subst esg egf eXf
  field_simp
  ring

/-- The closed form f satisfies the recurrence for neighbouring line strengths, f(J) + f(J+1) = ((2J+1)/4)·[2(ll + sg) − xx − (ll − sg)²/xx]. -/
theorem closed_form_satisfies_recurrence (Sp Lo Jt Xf ll sg xx : ℝ) (hSp : 0 < Sp) (hLo : 0 < Lo) (hJt : 0 < Jt)
    (eXf : Xf = ((Sp + Lo + 1) ^ 2 - Jt ^ 2) * (Jt ^ 2 - (Lo - Sp) ^ 2) / (4 * Jt))
    (ell : ll = Lo * (Lo + 1)) (esg : sg = Sp * (Sp + 1)) (exx : xx = Jt * (Jt + 1)) :
    Xf + ((Sp + Lo + 1) ^ 2 - (Jt + 1) ^ 2) * ((Jt + 1) ^ 2 - (Lo - Sp) ^ 2) / (4 * (Jt + 1)) = (2 * Jt + 1) / 4 * (2 * (ll + sg) - xx - (ll - sg) ^ 2 / xx) := by
  subst exx esg ell eXf
  field_simp
  ring

/-- The cubes of J and J+1 add up to (2J+1)(J(J+1) + 1). -/
theorem sum_of_cubes_of_neighbouring_j (Jt xx : ℝ) (hJt : 0 < Jt) (exx : xx = Jt * (Jt + 1)) :
    Jt ^ 3 + (Jt + 1) ^ 3 = (2 * Jt + 1) * (xx + 1) := by
  subst exx
  ring

/-- The squares of p = L+S+1 and d = L−S add up to 2[L(L+1) + S(S+1)] + 1. -/
theorem p_sq_add_d_sq_eq_twice_casimir_sum_add_one (Sp Lo ll sg : ℝ) (hSp : 0 < Sp) (hLo : 0 < Lo) (ell : ll = Lo * (Lo + 1))
    (esg : sg = Sp * (Sp + 1)) :
    (Lo + Sp + 1) ^ 2 + (Lo - Sp) ^ 2 = 2 * (ll + sg) + 1 := by
  subst esg ell
  ring

/-- The product of p = L+S+1 and d = L−S equals L(L+1) − S(S+1). -/
theorem p_mul_d_eq_casimir_difference (Sp Lo ll sg : ℝ) (hSp : 0 < Sp) (hLo : 0 < Lo) (ell : ll = Lo * (Lo + 1))
    (esg : sg = Sp * (Sp + 1)) :
    (Lo + Sp + 1) * (Lo - Sp) = ll - sg := by
  subst esg ell
  ring

/-- The expanded expression ¼{[2(ll + sg) + 1]J − J³ − (ll − sg)²/J} equals the factorised closed form f(J) of the line strength. -/
theorem expanded_line_strength_factorises (Sp Lo Jt Xf ll sg : ℝ) (hSp : 0 < Sp) (hLo : 0 < Lo) (hJt : 0 < Jt)
    (eXf : Xf = ((Sp + Lo + 1) ^ 2 - Jt ^ 2) * (Jt ^ 2 - (Lo - Sp) ^ 2) / (4 * Jt))
    (ell : ll = Lo * (Lo + 1)) (esg : sg = Sp * (Sp + 1)) :
    ((2 * (ll + sg) + 1) * Jt - Jt ^ 3 - (ll - sg) ^ 2 / Jt) / 4 = Xf := by
  subst esg ell eXf
  field_simp
  ring

/-- The factors s+1 and s−2J+1 in the numerator of the squared 6j symbol multiply to (L+S+1)² − J², the first factor in the numerator of f(J). -/
theorem six_j_factor_pair_eq_p_sq_sub_j_sq (Sp Lo Jt ss : ℝ) (hSp : 0 < Sp) (hLo : 0 < Lo) (hJt : 0 < Jt) (ess : ss = Sp + Lo + Jt) :
    (ss + 1) * (ss - 2 * Jt + 1) = (Lo + Sp + 1) ^ 2 - Jt ^ 2 := by
  subst ess
  ring

/-- The factors s−2L and s−2S in the numerator of the squared 6j symbol multiply to J² − (L−S)², the second factor in the numerator of f(J). -/
theorem six_j_factor_pair_eq_j_sq_sub_d_sq (Sp Lo Jt ss : ℝ) (hSp : 0 < Sp) (hLo : 0 < Lo) (hJt : 0 < Jt) (ess : ss = Sp + Lo + Jt) :
    (ss - 2 * Lo) * (ss - 2 * Sp) = Jt ^ 2 - (Lo - Sp) ^ 2 := by
  subst ess
  ring

end MagneticDipoleLineStrengthBetweenNeighbouring
